import Mathlib

/-!
# Elastic energy and growth of composition waves in a coherent crystal

In a cubic crystal with an unbroken lattice, a small plane wave δc of the composition c has the stress-free strain η·δc, equal in all directions, and adds the elastic energy density ½·B·δc².

For an isotropic solid, Ym is Young's modulus, nu is Poisson's ratio, and i11 and i12 are the stiffnesses C₁₁ and C₁₂.

A wave of wavenumber q grows at the rate M·q²·(Gm − kap·q²). Here M is the constant diffusional mobility, ½·kap·|∇c|² is the gradient energy density, and Gm = −(f″ + B) > 0, with f″ the second derivative with respect to c of the free energy density of the uniform, stress-free crystal.

For a cubic crystal, a11, a12 and a44 are the stiffnesses C₁₁, C₁₂ and C₄₄. With the compliances S₁₁, S₁₂ and S₄₄, ssum is S₁₁ + S₁₂ and jj is 2(S₁₁ − S₁₂) − S₄₄.
-/

open Real

namespace ElasticEnergyAndGrowthOfComposition

/-- With the stiffnesses of an isotropic solid, the ⟨100⟩ expression for B/η², 2(C₁₁ + 2C₁₂)(C₁₁ − C₁₂)/C₁₁, equals 2·Ym/(1 − nu). -/
theorem isotropic_elastic_coefficient_from_young_and_poisson (Ym nu i11 i12 : ℝ) (hYm : 0 < Ym) (hnu : 0 < nu) (hne : (1 + nu) * (1 - 2 * nu) ≠ 0)
    (hne1 : i11 ≠ 0) (hne2 : 1 - nu ≠ 0)
    (ei11 : i11 = Ym * (1 - nu) / ((1 + nu) * (1 - 2 * nu)))
    (ei12 : i12 = Ym * nu / ((1 + nu) * (1 - 2 * nu))) :
    2 * (i11 + 2 * i12) * (i11 - i12) / i11 = 2 * Ym / (1 - nu) := by
  subst ei12 ei11
  grind

/-- For a wave along ⟨111⟩ in a cubic crystal, the compliance form of B/η², 4/(2·ssum − jj/3), equals the stiffness form 12(C₁₁ + 2C₁₂)C₄₄/(C₁₁ + 2C₁₂ + 4C₄₄). -/
theorem elastic_coefficient_111_compliance_eq_stiffness (a11 a12 a44 jj ssum : ℝ) (ha11 : 0 < a11) (ha12 : 0 < a12) (ha44 : 0 < a44)
    (hne : a11 - a12 ≠ 0) (hne1 : (a11 - a12) * (a11 + 2 * a12) ≠ 0)
    (hne2 : 2 * ssum - jj / 3 ≠ 0) (ejj : jj = 2 / (a11 - a12) - 1 / a44)
    (essum : ssum = a11 / ((a11 - a12) * (a11 + 2 * a12))) :
    4 / (2 * ssum - jj / 3) = 12 * (a11 + 2 * a12) * a44 / (a11 + 2 * a12 + 4 * a44) := by
  subst essum ejj
  grind

end ElasticEnergyAndGrowthOfComposition
